import Mathlib

/-!
# Density of states and doubly counted spin in a ballistic two-dimensional channel

Electrons in a two-dimensional sheet fill g equivalent parabolic, isotropic valleys of mass ms, with two spins each, at temperature near zero. They cross a wide channel of width wd without scattering, driven by a small voltage. Here hp is Planck's constant, hb = hp/(2π), q the elementary charge, en the Fermi energy measured from the valley minimum, kf the Fermi wavevector and vf = hb·kf/ms the Fermi velocity. The density of states per area, dos, includes both spins and all valleys. The number of transverse modes, modes, also counts both spins and all valleys. Gwrong is the faulty conductance that gives each of these modes 2q²/hp instead of q²/hp, so that spin is counted twice. A conductance G corresponds to the mean forward velocity 2G/(q²·dos·wd) of the electrons that carry the net current.
-/

open Real

namespace DensityOfStatesAndDoublyCounted

/-- The derivative of the electron density per area with respect to the Fermi energy is the density of states g·ms/(π·hb²). -/
theorem deriv_sheet_density_eq_density_of_states (g ms hp en hb dos : ℝ) (hg : 0 < g) (hms : 0 < ms) (hhp : 0 < hp) (hen : 0 < en)
    (ehb : hb = hp / (2 * π)) (edos : dos = g * ms / (π * hb ^ 2)) :
    deriv (fun en ↦ g * (2 * ms * en / (hp / (2 * π)) ^ 2) / (2 * π)) en = dos := by
  subst edos ehb
  have hder : HasDerivAt (fun en ↦ g * (2 * ms * en / (hp / (2 * π)) ^ 2) / (2 * π)) _ en :=
    ((((hasDerivAt_id' _).const_mul (2 * ms)).div_const ((hp / (2 * π)) ^ 2)).const_mul g).div_const (2 * π)
  rw [hder.deriv]
  ring

/-- The conductance with spin counted twice corresponds to a mean forward velocity of 4/π times the Fermi velocity. -/
theorem mean_velocity_from_doubly_counted_spin (g kf ms hp q wd modes Gwrong hb dos vf : ℝ) (hg : 0 < g) (hkf : 0 < kf) (hms : 0 < ms)
    (hhp : 0 < hp) (hq : 0 < q) (hwd : 0 < wd) (emodes : modes = 2 * g * wd * kf / π)
    (eGwrong : Gwrong = 2 * q ^ 2 / hp * modes) (ehb : hb = hp / (2 * π))
    (edos : dos = g * ms / (π * hb ^ 2)) (evf : vf = hb * kf / ms) :
    2 * Gwrong / (q ^ 2 * dos * wd) = 4 * vf / π := by
  subst evf edos ehb eGwrong emodes
  field_simp
  ring

end DensityOfStatesAndDoublyCounted
